import Mathlib

/-!
# Nuclear exchange and rotational Raman shifts in a model of ¹⁶O₂

In a Born–Oppenheimer model of ¹⁶O₂, two electrons with parallel spins occupy a degenerate pair of π_g orbitals. Their positions, measured from the molecular midpoint, are r₁ = (xa, ya, za) and r₂ = (xb, yb, zb). The internuclear unit vector e has polar angle th and azimuth ph. The pair's spatial wavefunction is proportional to [e·(r₁×r₂)](e·r₁)(e·r₂) times factors even in e, which are omitted here. phiA is this triple-product expression at e. phiB is the same expression at angles π − th and ph + π, that is, at −e: the nuclei are exchanged while the electrons stay fixed.

The molecule is treated as a rigid rotor with levels B_r N(N + 1), where B_r is the rotational constant. Nr is the rotational quantum number N, taken as a real variable. A Stokes Raman line takes N to N + 2.
-/

open Real

namespace NuclearExchangeAndRotationalRamanShifts

/-- For positive th and ph, the factor [e·(r₁×r₂)](e·r₁)(e·r₂) of the π_g pair wavefunction changes sign when the molecular axis e is reversed at fixed electron positions. -/
theorem pi_g_pair_factor_odd_under_nuclear_exchange (xa ya za xb yb zb th ph phiA phiB : ℝ) (hth : 0 < th) (hph : 0 < ph)
    (ephiA : phiA = (sin th * cos ph * (ya * zb - za * yb) + sin th * sin ph * (za * xb - xa * zb) + cos th * (xa * yb - ya * xb)) * (sin th * cos ph * xa + sin th * sin ph * ya + cos th * za) * (sin th * cos ph * xb + sin th * sin ph * yb + cos th * zb))
    (ephiB : phiB = (sin (π - th) * cos (ph + π) * (ya * zb - za * yb) + sin (π - th) * sin (ph + π) * (za * xb - xa * zb) + cos (π - th) * (xa * yb - ya * xb)) * (sin (π - th) * cos (ph + π) * xa + sin (π - th) * sin (ph + π) * ya + cos (π - th) * za) * (sin (π - th) * cos (ph + π) * xb + sin (π - th) * sin (ph + π) * yb + cos (π - th) * zb)) :
    phiB = -phiA := by
  subst ephiB ephiA
  simp
  ring

/-- In units of B_r, the rigid-rotor energy difference between the levels Nr + 2 and Nr, which is the Stokes shift, equals 4 Nr + 6. -/
theorem stokes_shift_in_units_of_rotational_constant (Nr : ℝ) :
    (Nr + 2) * (Nr + 3) - Nr * (Nr + 1) = 4 * Nr + 6 := by
  ring

end NuclearExchangeAndRotationalRamanShifts
